import Mathlib

/-!
# The Morse well recovered from the gaps between its bound levels

A point molecule of mass m, without internal motion, moves along the normal of a flat, rigid surface in the Morse well V(x) = D(exp(−2ax) − 2exp(−ax)). Here x is the displacement from the minimum, ranging over the whole line, D > 0 is the depth and a > 0 is an inverse length. With the dimensionless strength L = √(2mD)/(ħa), the bound levels are E(v) = −D[1 − (v + 1/2)/L]² for v = 0, 1, 2, … with v + 1/2 < L. The theorems take this level formula as given.

In the theorems, ell is L, dd is D, v is the level index, treated as a real number, and ev is E(v). G0 = E(1) − E(0) and G1 = E(2) − E(1) are the two lowest gaps of a well with at least three levels.
-/

open Real

namespace TheMorseWellRecoveredFromThe

/-- For v > 0, the Morse level formula gives the gap E(v + 1) − E(v) = 2D(L − v − 1)/L². -/
theorem gap_between_neighbouring_morse_levels (ell v dd ev : ℝ) (hell : 0 < ell) (hv : 0 < v) (hdd : 0 < dd)
    (eev : ev = (-dd) * (1 - (v + 1 / 2) / ell) ^ 2) :
    (-dd) * (1 - (v + 1 + 1 / 2) / ell) ^ 2 - ev = 2 * dd * (ell - v - 1) / ell ^ 2 := by
  subst eev
  field_simp
  ring

/-- If the two lowest gaps G0 and G1 differ, the dimensionless strength of the well is L = 1 + G0/(G0 − G1). -/
theorem well_strength_from_two_lowest_gaps (ell dd G0 G1 : ℝ) (hell : 0 < ell) (hdd : 0 < dd) (hne : G0 - G1 ≠ 0)
    (eG0 : G0 = (-dd) * (1 - (1 + 1 / 2) / ell) ^ 2 - (-dd) * (1 - (0 + 1 / 2) / ell) ^ 2)
    (eG1 : G1 = (-dd) * (1 - (2 + 1 / 2) / ell) ^ 2 - (-dd) * (1 - (1 + 1 / 2) / ell) ^ 2) :
    1 + G0 / (G0 - G1) = ell := by
  subst eG1 eG0
  field_simp
  ring

/-- The depth of the well follows from the two lowest gaps and the strength L as D = (G0 − G1)L²/2. -/
theorem well_depth_from_two_lowest_gaps_and_strength (ell dd G0 G1 : ℝ) (hell : 0 < ell) (hdd : 0 < dd)
    (eG0 : G0 = (-dd) * (1 - (1 + 1 / 2) / ell) ^ 2 - (-dd) * (1 - (0 + 1 / 2) / ell) ^ 2)
    (eG1 : G1 = (-dd) * (1 - (2 + 1 / 2) / ell) ^ 2 - (-dd) * (1 - (1 + 1 / 2) / ell) ^ 2) :
    (G0 - G1) * ell ^ 2 / 2 = dd := by
  subst eG1 eG0
  field_simp
  ring

end TheMorseWellRecoveredFromThe
